import Mathlib

/-!
# Energy balance for electronic excitation by a channelled ion

An ion moves with speed vs along a channel of a rigid periodic crystal, which accepts momentum but no energy. Two processes are considered.

In the first, the ion's own electron is excited with the kinetic energy released when the ion loses momentum p (a positive multiple of h/d, with h Planck's constant and d the channel period). Here Ms is the total mass of the ion and its electron.

In the second, the ion creates an electron–hole pair in the host. The bands are parabolic with a direct gap Gs at the zone centre, and electron and hole do not interact. Their masses are mc and mv, and q is the pair's total crystal momentum along the channel. Here Ms is the pair's total mass. The pair's energy in the ion's frame is its crystal-frame energy minus vs times its momentum. All symbols denote positive reals.
-/

open Real

namespace EnergyBalanceForElectronicExcitationBy

/-- When an ion of mass Ms and speed vs loses momentum p, its initial minus its final kinetic energy equals p·vs minus the recoil term p²/(2Ms). -/
theorem kinetic_energy_released_by_momentum_loss (p Ms vs : ℝ) (hp : 0 < p) (hMs : 0 < Ms) (hvs : 0 < vs) :
    (Ms * vs) ^ 2 / (2 * Ms) - (Ms * vs - p) ^ 2 / (2 * Ms) = p * vs - p ^ 2 / (2 * Ms) := by
  field_simp
  ring

/-- The released energy p·vs − p²/(2Ms) equals the momentum loss p times the mean of the ion's initial velocity vs and final velocity vs − p/Ms. -/
theorem released_energy_eq_momentum_loss_mul_mean_velocity (p Ms vs : ℝ) (hp : 0 < p) (hMs : 0 < Ms) (hvs : 0 < vs) :
    p * vs - p ^ 2 / (2 * Ms) = p * (vs + (vs - p / Ms)) / 2 := by
  ring

/-- If an electron and a hole share the crystal momentum q in proportion to their masses mc and mv, their kinetic energies add up to q²/(2(mc + mv)). -/
theorem pair_kinetic_energy_for_mass_proportional_sharing (q mc mv : ℝ) (hq : 0 < q) (hmc : 0 < mc) (hmv : 0 < mv) :
    (q * mc / (mc + mv)) ^ 2 / (2 * mc) + (q - q * mc / (mc + mv)) ^ 2 / (2 * mv) = q ^ 2 / (2 * (mc + mv)) := by
  field_simp
  ring

/-- Let a pair of total mass Ms have crystal momentum Ms·vs, shared between electron and hole in proportion to their masses, so that its crystal-frame energy is Gs + (Ms·vs)²/(2Ms). Its energy in the ion's frame then equals Gs − Ms·vs²/2. -/
theorem ion_frame_pair_energy_when_electron_and_hole_comove (Ms vs Gs : ℝ) (hMs : 0 < Ms) (hvs : 0 < vs) (hGs : 0 < Gs) :
    Gs + (Ms * vs) ^ 2 / (2 * Ms) - vs * (Ms * vs) = Gs - Ms * vs ^ 2 / 2 := by
  field_simp
  ring

end EnergyBalanceForElectronicExcitationBy
